import Mathlib

/-!
# Loop gain from node-voltage noise in an SRAM cell

An SRAM cell is held in its read state, and its two storage nodes fluctuate by small voltages v₁ and v₂ about a stable operating point. In the linear model used here, both nodes have the same capacitance and the same total conductance, are driven by independent white current noises of equal strength, and are cross-coupled by two inverters with gain magnitudes p (acting on node 1) and q (acting on node 2).

The stationary averages are a = ⟨v₁²⟩, b = ⟨v₂²⟩ and c = −⟨v₁v₂⟩; fa, fb and fc are these same averages expressed through the gains. sig is the variance each node would have without cross-coupling, at the same conductance, capacitance and noise. fs is this uncoupled variance as inferred from a, b and c, and fL is the loop gain, the product of the two gain magnitudes, inferred from the same data.
-/

open Real

namespace LoopGainFromNodeVoltageNoise

/-- If the averages fa, fb and fc are those the model gives for gain magnitudes p and q and uncoupled variance sig, then 2(fa·fb − fc²)/(fa + fb) equals sig. -/
theorem uncoupled_variance_recovered_from_model_averages (p q sig fa fc fb : ℝ) (hp : 0 < p) (hq : 0 < q) (hsig : 0 < sig)
    (hne : 2 * (1 - p * q) ≠ 0) (hne1 : fa + fb ≠ 0)
    (efa : fa = sig * (1 + p * (p + q) / (2 * (1 - p * q))))
    (efc : fc = sig * (p + q) / (2 * (1 - p * q))) (efb : fb = sig + q * fc) :
    2 * (fa * fb - fc ^ 2) / (fa + fb) = sig := by
  subst efb efc efa
  grind

/-- The margin 1 − fL, with the loop gain inferred from the noise averages, equals fs[(a − b)² + 4c²]/[2c²(a + b)]. -/
theorem one_sub_inferred_loop_gain_eq (a b c fs fL : ℝ) (ha : 0 < a) (hb : 0 < b) (hc : 0 < c)
    (efs : fs = 2 * (a * b - c ^ 2) / (a + b)) (efL : fL = (a - fs) * (b - fs) / c ^ 2) :
    1 - fL = fs * ((a - b) ^ 2 + 4 * c ^ 2) / (2 * c ^ 2 * (a + b)) := by
  subst efL efs
  field_simp
  ring

/-- The derivative of the inferred uncoupled variance with respect to the variance a of node 1, at fixed b and c, is (2b − fs)/(a + b). -/
theorem deriv_uncoupled_variance_wrt_node_one_variance (a b c fs : ℝ) (ha : 0 < a) (hb : 0 < b) (hc : 0 < c)
    (efs : fs = 2 * (a * b - c ^ 2) / (a + b)) :
    deriv (fun a ↦ 2 * (a * b - c ^ 2) / (a + b)) a = (2 * b - fs) / (a + b) := by
  subst efs
  have hder : HasDerivAt (fun a ↦ 2 * (a * b - c ^ 2) / (a + b)) _ a :=
    ((((hasDerivAt_id' _).mul_const b).sub_const (c ^ 2)).const_mul 2).fun_div ((hasDerivAt_id' _).add_const b) (by positivity)
  rw [hder.deriv]
  field_simp

/-- The derivative of the inferred uncoupled variance with respect to the variance b of node 2, at fixed a and c, is (2a − fs)/(a + b). -/
theorem deriv_uncoupled_variance_wrt_node_two_variance (a b c fs : ℝ) (ha : 0 < a) (hb : 0 < b) (hc : 0 < c)
    (efs : fs = 2 * (a * b - c ^ 2) / (a + b)) :
    deriv (fun b ↦ 2 * (a * b - c ^ 2) / (a + b)) b = (2 * a - fs) / (a + b) := by
  subst efs
  have hder : HasDerivAt (fun b ↦ 2 * (a * b - c ^ 2) / (a + b)) _ b :=
    ((((hasDerivAt_id' _).const_mul a).sub_const (c ^ 2)).const_mul 2).fun_div ((hasDerivAt_id' _).const_add a) (by positivity)
  rw [hder.deriv]
  field_simp

/-- The derivative of the inferred uncoupled variance with respect to c, the negative of the covariance of the node voltages, is −4c/(a + b) at fixed a and b. -/
theorem deriv_uncoupled_variance_wrt_neg_covariance (a b c : ℝ) (ha : 0 < a) (hb : 0 < b) (hc : 0 < c) :
    deriv (fun c ↦ 2 * (a * b - c ^ 2) / (a + b)) c = (-4) * c / (a + b) := by
  have hder : HasDerivAt (fun c ↦ 2 * (a * b - c ^ 2) / (a + b)) _ c :=
    ((((hasDerivAt_id' _).fun_pow 2).const_sub (a * b)).const_mul 2).div_const (a + b)
  rw [hder.deriv]
  ring

end LoopGainFromNodeVoltageNoise
